import Mathlib

/-!
# Leveller and copper depletion in a through-silicon via

Copper is plated in a cylindrical via of radius Rs and depth Ls; x runs from mouth (0) to floor (1). Copper ions and leveller diffuse steadily, with diffusivities D_c, D_ℓ and cross-sectionally uniform concentrations c, ℓ (c₀, ℓ₀ at the mouth). Wall and floor consume leveller at rate kℓ per area. Growth is proportional to c/(1+Kℓ), with inhibition constant K.

Define ee = Rs/(2·Ls), th = Kℓ₀/(1+Kℓ₀), ps = k/D_ℓ and qs = i/(2F·D_c·c₀), with mouth current density i and Faraday constant F. Put A = 2·ps·Ls²/Rs, B = 2·qs·Ls²/Rs and ph = √A.

For weak depletion, w = ℓ/ℓ₀ expands as 1−A·f(x)+A²·h(x), with fone = f(1) and hone = h(1). The floor-to-mouth growth ratio is, to first order, 1+(th·A−B)·fone. The current density at which floor and mouth grow equally has the leading relative correction −γ·A·fone, where γ = hone/fone².
-/

open Real

namespace LevellerAndCopperDepletionInA

/-- The leveller profile w(x) = [cosh(ph·(1−x)) + ee·ph·sinh(ph·(1−x))] / [cosh(ph) + ee·ph·sinh(ph)] equals 1 at the mouth, x = 0. -/
theorem leveller_profile_eq_one_at_mouth (ee ph : ℝ) (hee : 0 < ee) (hph : 0 < ph) :
    (cosh (ph * (1 - 0)) + ee * ph * sinh (ph * (1 - 0))) / (cosh ph + ee * ph * sinh ph) = 1 := by
  field_simp
  ring

/-- The leveller profile satisfies w′(1) = −ee·ph²·w(1), the balance between diffusive supply and consumption at the floor. -/
theorem leveller_profile_satisfies_floor_condition (ee ph : ℝ) (hee : 0 < ee) (hph : 0 < ph) :
    deriv (fun x ↦ (cosh (ph * (1 - x)) + ee * ph * sinh (ph * (1 - x))) / (cosh ph + ee * ph * sinh ph)) 1 = (-ee) * ph ^ 2 * ((cosh (ph * (1 - 1)) + ee * ph * sinh (ph * (1 - 1))) / (cosh ph + ee * ph * sinh ph)) := by
  have hder : HasDerivAt (fun x ↦ (cosh (ph * (1 - x)) + ee * ph * sinh (ph * (1 - x))) / (cosh ph + ee * ph * sinh ph)) _ 1 :=
    ((((hasDerivAt_id' _).const_sub 1).const_mul ph).cosh.fun_add ((((hasDerivAt_id' _).const_sub 1).const_mul ph).sinh.const_mul (ee * ph))).div_const (cosh ph + ee * ph * sinh ph)
  rw [hder.deriv]
  simp
  ring

/-- The first-order depletion profile f(x) = (1+ee)·x − x²/2 has slope ee at the floor, x = 1. -/
theorem first_order_profile_slope_at_floor (ee : ℝ) (hee : 0 < ee) :
    deriv (fun x ↦ (1 + ee) * x - x ^ 2 / 2) 1 = ee := by
  have hder : HasDerivAt (fun x ↦ (1 + ee) * x - x ^ 2 / 2) _ 1 :=
    ((hasDerivAt_id' _).const_mul (1 + ee)).fun_sub (((hasDerivAt_id' _).fun_pow 2).div_const 2)
  rw [hder.deriv]
  ring

/-- At the floor, the first-order depletion profile f takes the value fone = 1/2 + ee. -/
theorem first_order_profile_value_at_floor (ee fone : ℝ) (hee : 0 < ee) (efone : fone = 1 / 2 + ee) :
    (1 + ee) * 1 - 1 ^ 2 / 2 = fone := by
  subst efone
  ring

/-- At the floor, the second-order profile h(x) = (1/3 + ee + ee²)·x − (1+ee)·x³/6 + x⁴/24 takes the value hone = 5/24 + 5·ee/6 + ee². -/
theorem second_order_profile_value_at_floor (ee hone : ℝ) (hee : 0 < ee) (ehone : hone = 5 / 24 + 5 * ee / 6 + ee ^ 2) :
    (1 / 3 + ee + ee ^ 2) * 1 - (1 + ee) * 1 ^ 3 / 6 + 1 ^ 4 / 24 = hone := by
  subst ehone
  ring

/-- The first-order term (th·A − B)·fone of the floor-to-mouth growth ratio equals the length Ls²/Rs + Ls times th·ps − qs, a factor that contains no via dimension. -/
theorem first_order_growth_excess_factorizes (th ps qs Ls Rs : ℝ) (hth : 0 < th) (hps : 0 < ps) (hqs : 0 < qs) (hLs : 0 < Ls)
    (hRs : 0 < Rs) :
    (th * 2 * ps * Ls ^ 2 / Rs - 2 * qs * Ls ^ 2 / Rs) * (1 / 2 + Rs / (2 * Ls)) = (Ls ^ 2 / Rs + Ls) * (th * ps - qs) := by
  field_simp

/-- In terms of the via's radius and depth, the coefficient γ = hone/fone² equals 5/6 + Rs²/(6·(Ls + Rs)²). -/
theorem threshold_correction_coefficient_from_radius_and_depth (Ls Rs : ℝ) (hLs : 0 < Ls) (hRs : 0 < Rs) :
    (5 / 24 + 5 * (Rs / (2 * Ls)) / 6 + (Rs / (2 * Ls)) ^ 2) / (1 / 2 + Rs / (2 * Ls)) ^ 2 = 5 / 6 + Rs ^ 2 / (6 * (Ls + Rs) ^ 2) := by
  field_simp
  ring

end LevellerAndCopperDepletionInA
